import Mathlib

/-!
# Sensitivity of the lead flux to a pad array in electroless nickel plating

An electroless nickel bath containing lead ions plates a square array of flat circular pads set flush in an insulating plane. In the theorems, x is the pad radius, y the pitch and z the thickness of the stagnant layer, all positive. Lead diffuses steadily across this layer, with diffusion coefficient D, from bulk concentration c. The pads take up every lead ion that reaches them, and the plane takes up none. For x ≪ y ≪ z, the mean lead flux per unit pad area is taken to be J = Dc/L, where L = πx/4 + πx²z/y² is the sum of a disc term and a layer term. The layer term's share of L is w = 4xz/(y² + 4xz). At fixed D and c, ln J and −ln L differ by a constant. The theorems differentiate −ln L with respect to x, y and z.
-/

open Real

namespace SensitivityOfTheLeadFluxTo

/-- At fixed pitch y and layer thickness z, the logarithmic sensitivity of the flux to the pad radius x, namely x ∂(−ln L)/∂x, equals −(1 + w). -/
theorem log_flux_sensitivity_to_pad_radius (z x y : ℝ) (hz : 0 < z) (hx : 0 < x) (hy : 0 < y) :
    x * deriv (fun x ↦ -log (π * x / 4 + π * x ^ 2 * z / y ^ 2)) x = -(1 + 4 * x * z / (y ^ 2 + 4 * x * z)) := by
  have hder : HasDerivAt (fun x ↦ -log (π * x / 4 + π * x ^ 2 * z / y ^ 2)) _ x :=
    (((((hasDerivAt_id' _).const_mul π).div_const 4).fun_add (((((hasDerivAt_id' _).fun_pow 2).const_mul π).mul_const z).div_const (y ^ 2))).log (by positivity)).fun_neg
  rw [hder.deriv]
  field_simp
  ring

/-- At fixed pad radius x and layer thickness z, the logarithmic sensitivity of the flux to the pitch y, namely y ∂(−ln L)/∂y, equals 2w. -/
theorem log_flux_sensitivity_to_pitch (z x y : ℝ) (hz : 0 < z) (hx : 0 < x) (hy : 0 < y) :
    y * deriv (fun y ↦ -log (π * x / 4 + π * x ^ 2 * z / y ^ 2)) y = 2 * 4 * x * z / (y ^ 2 + 4 * x * z) := by
  have hder : HasDerivAt (fun y ↦ -log (π * x / 4 + π * x ^ 2 * z / y ^ 2)) _ y :=
    ((((hasDerivAt_const _ (π * x ^ 2 * z)).fun_div ((hasDerivAt_id' _).fun_pow 2) (by positivity)).const_add (π * x / 4)).log (by positivity)).fun_neg
  rw [hder.deriv]
  field_simp
  ring

/-- At fixed pad radius x and pitch y, the logarithmic sensitivity of the flux to the layer thickness z, namely z ∂(−ln L)/∂z, equals −w. -/
theorem log_flux_sensitivity_to_layer_thickness (z x y : ℝ) (hz : 0 < z) (hx : 0 < x) (hy : 0 < y) :
    z * deriv (fun z ↦ -log (π * x / 4 + π * x ^ 2 * z / y ^ 2)) z = (-4) * x * z / (y ^ 2 + 4 * x * z) := by
  have hder : HasDerivAt (fun z ↦ -log (π * x / 4 + π * x ^ 2 * z / y ^ 2)) _ z :=
    (((((hasDerivAt_id' _).const_mul (π * x ^ 2)).div_const (y ^ 2)).const_add (π * x / 4)).log (by positivity)).fun_neg
  rw [hder.deriv]
  field_simp

end SensitivityOfTheLeadFluxTo
